import Mathlib

/-!
# Growth profile and width of a laser-heated tungsten spot

A Gaussian laser beam of 1/e intensity radius w steadily heats a thick substrate of constant thermal conductivity. Tungsten grows from WF₆ and H₂ at the rate v = C exp(−E/(k_B T)), with activation energy E and local surface temperature T. The deposit changes neither absorption nor heat flow.

In the first theorem, Es is E/k_B, Ts is the peak temperature, t is the peak temperature rise divided by Ts, and g is one minus the ratio of local to peak rise. Thus T = Ts(1 − t·g). With β = Es·t/Ts ≫ 1, the growth profile is approximately Gaussian with 1/e radius b = w√(2/β).

In the second theorem, Ts is instead the ambient temperature and Ds is the peak rise. At fixed w and E, b² is proportional to (Ts + Ds)²/Ds.
-/

open Real

namespace GrowthProfileAndWidthOfA

/-- For positive Es, Ts, t and g with 1 − t·g ≠ 0, the Arrhenius expression −Es(1/T − 1/Ts) for the logarithm of the local over the central growth rate, with T = Ts(1 − t·g), equals −βg/(1 − t·g), where β = Es·t/Ts. -/
theorem log_growth_rate_ratio_in_terms_of_beta (Es Ts t g : ℝ) (hEs : 0 < Es) (hTs : 0 < Ts) (ht : 0 < t) (hg : 0 < g)
    (hne : Ts * (1 - t * g) ≠ 0) (hne1 : 1 - t * g ≠ 0) :
    (-Es) * (1 / (Ts * (1 - t * g)) - 1 / Ts) = (-(Es * t / Ts)) * g / (1 - t * g) := by
  field_simp
  ring

/-- For positive ambient temperature Ts and peak rise Ds, the factor (Ts + Ds)²/Ds in the squared Gaussian spot radius has derivative 1 − Ts²/Ds² with respect to Ds. -/
theorem deriv_squared_radius_factor_wrt_peak_rise (Ts Ds : ℝ) (hTs : 0 < Ts) (hDs : 0 < Ds) :
    deriv (fun Ds ↦ (Ts + Ds) ^ 2 / Ds) Ds = 1 - Ts ^ 2 / Ds ^ 2 := by
  have hder : HasDerivAt (fun Ds ↦ (Ts + Ds) ^ 2 / Ds) _ Ds :=
    (((hasDerivAt_id' _).const_add Ts).fun_pow 2).fun_div (hasDerivAt_id' _) (by positivity)
  rw [hder.deriv]
  field_simp
  ring

end GrowthProfileAndWidthOfA
